import Mathlib

/-!
# Single-cell pulse of a silicon photomultiplier with its load

A silicon photomultiplier has n identical cells, each a diode capacitance cd in series with a quench resistor rq shunted by capacitance cq. Grid capacitance cg spans the array; rl is the load. Elements are lumped, positive and constant, the bias is fixed, and the circuit rests until one cell fires an instantaneous avalanche charge q.

With Laplace variable s>0, the voltage transforms, taken as hypotheses, are Vs = q·rl·(1+s·tz)/(1+p1·s+p2·s²) at the output, Ws = Vs·(1+s·tz)/(1+s·trc) at an unfired anode, and Us = q·rq/(1+s·trc)+Ws at the fired anode.

Here p1 = rq·(cd+cq)+rl·(cg+n·cd), p2 = rl·rq·(cg·(cd+cq)+n·cd·cq), trc = rq·(cd+cq) (cell recharge time), tz = rq·cq, tg = rl·cg, tn = n·rl·cd, yq = 1/rq+s·cq (quench admittance), and chs = cg+n·cd·cq/(cd+cq).

For a time x, Px = x²−p1·x+p2 is the characteristic polynomial, whose roots are the pulse's time constants, and Fx = q·rl·(x+tz)/(x²+p1·x+p2). The times ta, tb, tc are arbitrary and positive.
-/

open Real

namespace SingleCellPulseOfASilicon

/-- The transforms Us and Vs satisfy Kirchhoff's current law at the anode of the fired cell, with the avalanche charge as source: (s·cd + yq)·Us − yq·Vs = q. -/
theorem fired_cell_satisfies_node_equation (cd cq cg rq rl q s n p1 p2 tz Vs trc Ws Us yq : ℝ) (hcd : 0 < cd) (hcq : 0 < cq)
    (hcg : 0 < cg) (hrq : 0 < rq) (hrl : 0 < rl) (hq : 0 < q) (hs : 0 < s) (hn : 0 < n)
    (ep1 : p1 = rq * (cd + cq) + rl * (cg + n * cd))
    (ep2 : p2 = rl * rq * (cg * (cd + cq) + n * cd * cq)) (etz : tz = rq * cq)
    (eVs : Vs = q * rl * (1 + s * tz) / (1 + p1 * s + p2 * s ^ 2))
    (etrc : trc = rq * (cd + cq)) (eWs : Ws = Vs * (1 + s * tz) / (1 + s * trc))
    (eUs : Us = q * rq / (1 + s * trc) + Ws) (eyq : yq = 1 / rq + s * cq) :
    (s * cd + yq) * Us - yq * Vs = q := by
  subst eyq eUs eWs etrc eVs etz ep2 ep1
  field_simp
  ring

/-- The transforms Ws and Vs satisfy Kirchhoff's current law at the anode of an unfired cell, which has no source: (s·cd + yq)·Ws = yq·Vs. -/
theorem unfired_cell_satisfies_node_equation (cd cq cg rq rl q s n p1 p2 tz Vs trc Ws yq : ℝ) (hcd : 0 < cd) (hcq : 0 < cq)
    (hcg : 0 < cg) (hrq : 0 < rq) (hrl : 0 < rl) (hq : 0 < q) (hs : 0 < s) (hn : 0 < n)
    (ep1 : p1 = rq * (cd + cq) + rl * (cg + n * cd))
    (ep2 : p2 = rl * rq * (cg * (cd + cq) + n * cd * cq)) (etz : tz = rq * cq)
    (eVs : Vs = q * rl * (1 + s * tz) / (1 + p1 * s + p2 * s ^ 2))
    (etrc : trc = rq * (cd + cq)) (eWs : Ws = Vs * (1 + s * tz) / (1 + s * trc))
    (eyq : yq = 1 / rq + s * cq) :
    (s * cd + yq) * Ws = yq * Vs := by
  subst eyq eWs etrc eVs etz ep2 ep1
  field_simp
  ring

/-- The transformed current yq·(Us − Vs) that the fired cell delivers to the output equals the avalanche term q minus the passive term s·cd·Vs, both multiplied by (1 + s·tz)/(1 + s·trc). -/
theorem fired_cell_current_to_output (cd cq cg rq rl q s n p1 p2 tz Vs trc Ws Us yq : ℝ) (hcd : 0 < cd) (hcq : 0 < cq)
    (hcg : 0 < cg) (hrq : 0 < rq) (hrl : 0 < rl) (hq : 0 < q) (hs : 0 < s) (hn : 0 < n)
    (ep1 : p1 = rq * (cd + cq) + rl * (cg + n * cd))
    (ep2 : p2 = rl * rq * (cg * (cd + cq) + n * cd * cq)) (etz : tz = rq * cq)
    (eVs : Vs = q * rl * (1 + s * tz) / (1 + p1 * s + p2 * s ^ 2))
    (etrc : trc = rq * (cd + cq)) (eWs : Ws = Vs * (1 + s * tz) / (1 + s * trc))
    (eUs : Us = q * rq / (1 + s * trc) + Ws) (eyq : yq = 1 / rq + s * cq) :
    yq * (Us - Vs) = (q - s * cd * Vs) * (1 + s * tz) / (1 + s * trc) := by
  subst eyq eUs eWs etrc eVs etz ep2 ep1
  field_simp
  ring

/-- The expression (1 + s·tg)(1 + s·trc) + s·tn·(1 + s·tz) expands to 1 + p1·s + p2·s², the denominator of the output transform. -/
theorem output_denominator_expansion (cd cq cg rq rl s n p1 p2 tg tn trc tz : ℝ) (hcd : 0 < cd) (hcq : 0 < cq) (hcg : 0 < cg)
    (hrq : 0 < rq) (hrl : 0 < rl) (hs : 0 < s) (hn : 0 < n)
    (ep1 : p1 = rq * (cd + cq) + rl * (cg + n * cd))
    (ep2 : p2 = rl * rq * (cg * (cd + cq) + n * cd * cq)) (etg : tg = rl * cg)
    (etn : tn = n * rl * cd) (etrc : trc = rq * (cd + cq)) (etz : tz = rq * cq) :
    (1 + s * tg) * (1 + s * trc) + s * tn * (1 + s * tz) = 1 + p1 * s + p2 * s ^ 2 := by
  subst etz etrc etn etg ep2 ep1
  ring

/-- In terms of the four circuit times, the characteristic polynomial is Px = (x − tg)(x − trc) − tn·(x − tz). -/
theorem characteristic_polynomial_in_circuit_times (cd cq cg rq rl x n p1 p2 Px tg tn trc tz : ℝ) (hcd : 0 < cd) (hcq : 0 < cq)
    (hcg : 0 < cg) (hrq : 0 < rq) (hrl : 0 < rl) (hx : 0 < x) (hn : 0 < n)
    (ep1 : p1 = rq * (cd + cq) + rl * (cg + n * cd))
    (ep2 : p2 = rl * rq * (cg * (cd + cq) + n * cd * cq)) (ePx : Px = x ^ 2 - p1 * x + p2)
    (etg : tg = rl * cg) (etn : tn = n * rl * cd) (etrc : trc = rq * (cd + cq))
    (etz : tz = rq * cq) :
    Px = (x - tg) * (x - trc) - tn * (x - tz) := by
  subst etz etrc etn etg ePx ep2 ep1
  ring

/-- At the recharge time trc, the characteristic polynomial has the value −tn·rq·cd. -/
theorem characteristic_polynomial_at_recharge_time (cd cq cg rq rl n tn trc : ℝ) (hcd : 0 < cd) (hcq : 0 < cq) (hcg : 0 < cg) (hrq : 0 < rq)
    (hrl : 0 < rl) (hn : 0 < n) (etn : tn = n * rl * cd) (etrc : trc = rq * (cd + cq)) :
    trc ^ 2 - (rq * (cd + cq) + rl * (cg + n * cd)) * trc + rl * rq * (cg * (cd + cq) + n * cd * cq) = (-tn) * rq * cd := by
  subst etrc etn
  ring

/-- At the time constant tz of the quench branch, the characteristic polynomial has the value rq·cd·(tg − tz). -/
theorem characteristic_polynomial_at_quench_time (cd cq cg rq rl n tg tz : ℝ) (hcd : 0 < cd) (hcq : 0 < cq) (hcg : 0 < cg) (hrq : 0 < rq)
    (hrl : 0 < rl) (hn : 0 < n) (etg : tg = rl * cg) (etz : tz = rq * cq) :
    tz ^ 2 - (rq * (cd + cq) + rl * (cg + n * cd)) * tz + rl * rq * (cg * (cd + cq) + n * cd * cq) = rq * cd * (tg - tz) := by
  subst etz etg
  ring

/-- At the time constant tg of the load and the grid capacitance, the characteristic polynomial has the value tn·(tz − tg). -/
theorem characteristic_polynomial_at_grid_time (cd cq cg rq rl n tg tn tz : ℝ) (hcd : 0 < cd) (hcq : 0 < cq) (hcg : 0 < cg)
    (hrq : 0 < rq) (hrl : 0 < rl) (hn : 0 < n) (etg : tg = rl * cg) (etn : tn = n * rl * cd)
    (etz : tz = rq * cq) :
    tg ^ 2 - (rq * (cd + cq) + rl * (cg + n * cd)) * tg + rl * rq * (cg * (cd + cq) + n * cd * cq) = tn * (tz - tg) := by
  subst etz etn etg
  ring

/-- For distinct time constants ta and tb, the response (1 + s·tc)/((1 + s·ta)(1 + s·tb)) is the sum of 1/(1 + s·ta) with weight (ta − tc)/(ta − tb) and 1/(1 + s·tb) with weight (tc − tb)/(ta − tb). -/
theorem two_pole_one_zero_partial_fractions (s ta tb tc : ℝ) (hs : 0 < s) (hta : 0 < ta) (htb : 0 < tb) (htc : 0 < tc)
    (hne : ta - tb ≠ 0) :
    (1 + s * tc) / ((1 + s * ta) * (1 + s * tb)) = (ta - tc) / (ta - tb) / (1 + s * ta) + (tc - tb) / (ta - tb) / (1 + s * tb) := by
  field_simp
  ring

/-- The product of s and the output transform, evaluated at s = 1/x with x > 0, equals Fx = q·rl·(x + tz)/(x² + p1·x + p2). -/
theorem s_times_output_transform_in_reciprocal_variable (cd cq cg rq rl q x n p1 p2 tz Fx : ℝ) (hcd : 0 < cd) (hcq : 0 < cq) (hcg : 0 < cg)
    (hrq : 0 < rq) (hrl : 0 < rl) (hq : 0 < q) (hx : 0 < x) (hn : 0 < n)
    (ep1 : p1 = rq * (cd + cq) + rl * (cg + n * cd))
    (ep2 : p2 = rl * rq * (cg * (cd + cq) + n * cd * cq)) (etz : tz = rq * cq)
    (eFx : Fx = q * rl * (x + tz) / (x ^ 2 + p1 * x + p2)) :
    1 / x * (q * rl * (1 + 1 / x * (rq * cq)) / (1 + (rq * (cd + cq) + rl * (cg + n * cd)) * (1 / x) + rl * rq * (cg * (cd + cq) + n * cd * cq) * (1 / x) ^ 2)) = Fx := by
  subst eFx etz ep2 ep1
  field_simp

/-- The coefficient p2 equals rl·chs·trc, where chs is the capacitance of cg in parallel with n series pairs of cd and cq. -/
theorem quadratic_coefficient_eq_load_times_capacitance_times_recharge_time (cd cq cg rq rl n chs p2 trc : ℝ) (hcd : 0 < cd) (hcq : 0 < cq) (hcg : 0 < cg)
    (hrq : 0 < rq) (hrl : 0 < rl) (hn : 0 < n) (echs : chs = cg + n * cd * cq / (cd + cq))
    (ep2 : p2 = rl * rq * (cg * (cd + cq) + n * cd * cq)) (etrc : trc = rq * (cd + cq)) :
    p2 = rl * chs * trc := by
  subst etrc ep2 echs
  field_simp

/-- For the load Ra = rq·cq/cg, the output transform reduces to q·Ra/(1 + s·(trc + n·cd·Ra)), a single pole with time constant trc + n·cd·Ra. -/
theorem output_has_single_pole_at_cancelling_load (cd cq cg rq q s n trc : ℝ) (hcd : 0 < cd) (hcq : 0 < cq) (hcg : 0 < cg) (hrq : 0 < rq)
    (hq : 0 < q) (hs : 0 < s) (hn : 0 < n) (etrc : trc = rq * (cd + cq)) :
    q * (rq * cq / cg) * (1 + s * (rq * cq)) / (1 + (rq * (cd + cq) + rq * cq / cg * (cg + n * cd)) * s + rq * cq / cg * rq * (cg * (cd + cq) + n * cd * cq) * s ^ 2) = q * (rq * cq / cg) / (1 + s * (trc + n * cd * rq * cq / cg)) := by
  subst etrc
  field_simp
  ring

end SingleCellPulseOfASilicon
